import Mathlib

/-!
# Gate charge and driven occupation of a quantum dot with one reservoir

A quantum dot exchanges single electrons with one reservoir through a level that is either empty or filled. The dot has capacitance cg to its gate and cs in total. The gate is at voltage vv, all other electrodes are at zero potential, and the electrons on the dot have total charge −qq.

An empty level fills at rate gg·ff and a filled one empties at rate gg·(1 − ff), where ff is the reservoir's Fermi function at the level energy and gg does not depend on energy. The probability that the level is filled is pr.

A small gate voltage oscillation of angular frequency ww lowers the level energy by aa·cos(ww·tt) at time tt. To first order, this raises ff by bb·aa·cos(ww·tt), where bb is minus the derivative of ff with respect to energy, taken at the static level energy. The resulting change of pr is resp.
-/

open Real

namespace GateChargeAndDrivenOccupationOf

/-- At fixed gate voltage, the gate charge with the electrons on the dot exceeds that without them by qq·cg/cs. -/
theorem gate_charge_induced_by_dot_electrons (cg cs vv qq : ℝ) (hcg : 0 < cg) (hcs : 0 < cs) (hvv : 0 < vv) (hqq : 0 < qq) :
    cg * (vv - (cg * vv - qq) / cs) - cg * (vv - cg * vv / cs) = qq * cg / cs := by
  ring

/-- The filling rate weighted by the probability of an empty level, minus the emptying rate weighted by that of a filled level, equals gg·(ff − pr). -/
theorem net_filling_rate_eq_relaxation (gg ff pr : ℝ) (hgg : 0 < gg) (hff : 0 < ff) (hpr : 0 < pr) :
    gg * ff * (1 - pr) - gg * (1 - ff) * pr = gg * (ff - pr) := by
  ring

/-- The stated occupation response, with its cosine and sine parts, satisfies the linearized rate equation: its time derivative is gg times the difference between the first-order change of the Fermi function and the response itself. -/
theorem oscillating_occupation_satisfies_linearized_rate_equation (gg ww tt bb aa resp : ℝ) (hgg : 0 < gg) (hww : 0 < ww) (htt : 0 < tt) (hbb : 0 < bb)
    (haa : 0 < aa)
    (eresp : resp = bb * aa * gg * (gg * cos (ww * tt) + ww * sin (ww * tt)) / (gg ^ 2 + ww ^ 2)) :
    deriv (fun tt ↦ bb * aa * gg * (gg * cos (ww * tt) + ww * sin (ww * tt)) / (gg ^ 2 + ww ^ 2)) tt = gg * (bb * aa * cos (ww * tt) - resp) := by
  subst eresp
  have hder : HasDerivAt (fun tt ↦ bb * aa * gg * (gg * cos (ww * tt) + ww * sin (ww * tt)) / (gg ^ 2 + ww ^ 2)) _ tt :=
    (((((hasDerivAt_id' _).const_mul ww).cos.const_mul gg).fun_add (((hasDerivAt_id' _).const_mul ww).sin.const_mul ww)).const_mul (bb * aa * gg)).div_const (gg ^ 2 + ww ^ 2)
  rw [hder.deriv]
  field_simp
  ring

end GateChargeAndDrivenOccupationOf
